import Mathlib

/-!
# Fermi-Dirac occupation from rejected moves in Monte Carlo transport

In a Monte Carlo simulation, electrons move between momentum cells with equal numbers of states. A move offered at the bare rate is accepted with probability 1 − (mean occupation of the final cell). The bare rates obey detailed balance at the lattice temperature T: from cell 1 to cell 2 the rate is w·exp(a1), and back it is w·exp(a2). Here a1 and a2 are the cell energies divided by k_B T, and w is the symmetric rate factor. Flows are counted per state of a cell.

The Fermi level divided by k_B T is u, and g1 and g2 are the Fermi-Dirac occupations of the two cells. General occupations of cells 1 and 2 are p and q.

For a two-dimensional parabolic subband with two spin states, z is the energy above the subband bottom, mass the effective mass and hb the reduced Planck constant ħ.
-/

open Real

namespace FermiDiracOccupationFromRejectedMoves

/-- With Fermi-Dirac occupations at a common Fermi level and temperature, the accepted flow from cell 1 to cell 2 equals the accepted flow back. -/
theorem fermi_dirac_balances_pair_flows (a1 a2 u w g1 g2 : ℝ) (ha1 : 0 < a1) (ha2 : 0 < a2) (hu : 0 < u) (hw : 0 < w)
    (eg1 : g1 = 1 / (1 + exp (a1 - u))) (eg2 : g2 = 1 / (1 + exp (a2 - u))) :
    w * exp a1 * g1 * (1 - g2) = w * exp a2 * g2 * (1 - g1) := by
  subst eg2 eg1
  simp only [Real.exp_add, Real.exp_sub, Real.exp_neg]
  field_simp
  ring

/-- The net accepted flow into cell 1 from cell 2 is w times the empty fractions of both cells times a difference, cell 2 minus cell 1. The quantity compared is the ratio of occupied to empty fraction, multiplied by exp(a2) for cell 2 and exp(a1) for cell 1. -/
theorem net_flow_eq_difference_of_weighted_occupation_ratios (a1 a2 w p q : ℝ) (ha1 : 0 < a1) (ha2 : 0 < a2) (hw : 0 < w) (hp : 0 < p) (hq : 0 < q)
    (hne : 1 - q ≠ 0) (hne1 : 1 - p ≠ 0) :
    w * exp a2 * q * (1 - p) - w * exp a1 * p * (1 - q) = w * (1 - p) * (1 - q) * (exp a2 * q / (1 - q) - exp a1 * p / (1 - p)) := by
  field_simp

/-- The derivative of a cell's Fermi-Dirac occupation with respect to u, the Fermi level divided by k_B T, is the occupied fraction times the empty fraction. -/
theorem deriv_fermi_dirac_occupation_wrt_reduced_fermi_level (a1 u g1 : ℝ) (ha1 : 0 < a1) (hu : 0 < u) (eg1 : g1 = 1 / (1 + exp (a1 - u))) :
    deriv (fun u ↦ 1 / (1 + exp (a1 - u))) u = g1 * (1 - g1) := by
  subst eg1
  have hder : HasDerivAt (fun u ↦ 1 / (1 + exp (a1 - u))) _ u :=
    (hasDerivAt_const _ 1).fun_div (((hasDerivAt_id' _).const_sub a1).exp.const_add 1) (by positivity)
  rw [hder.deriv]
  field_simp
  ring

/-- The number of states per area up to energy z, 2πk²/(2π)² with k² = 2·mass·z/ħ², has the derivative mass/(πħ²) with respect to z. This is the density of states of the subband. -/
theorem deriv_state_count_eq_two_dimensional_density_of_states (z mass hb : ℝ) (hz : 0 < z) (hmass : 0 < mass) (hhb : 0 < hb) :
    deriv (fun z ↦ 2 * π * (2 * mass * z / hb ^ 2) / (2 * π) ^ 2) z = mass / (π * hb ^ 2) := by
  have hder : HasDerivAt (fun z ↦ 2 * π * (2 * mass * z / hb ^ 2) / (2 * π) ^ 2) _ z :=
    ((((hasDerivAt_id' _).const_mul (2 * mass)).div_const (hb ^ 2)).const_mul (2 * π)).div_const ((2 * π) ^ 2)
  rw [hder.deriv]
  field_simp

end FermiDiracOccupationFromRejectedMoves
